import Mathlib

/-!
# Bridge imbalance and contact potential step for quantum Hall bars

Four quantum Hall bars form a bridge. Their corner-to-corner resistances R₁, R₂, R₃, R₄ join A–B, B–C, A–D, D–C. A current I enters at A and leaves at C, so (V_B−V_D)/I = (R₂R₃−R₁R₄)/(R₁+R₂+R₃+R₄). In the bridge theorem, x is the common value of R₂, R₃ and R₄, and v is the relative deviation of R₁, so R₁ = x(1+v).

Each bar follows the Ricketts–Kemeny circuit, with contacts numbered in the direction in which the edge carries its potential. In the contact theorem, u is the Hall resistance, and v and w are the currents entering at contacts k and k−1. Each contact connects through a resistance u/2 to its own inner node. Inner node k has potential Pk and lies u(v+w)/2 above inner node k−1. Both theorems take all their variables positive.
-/

open Real

namespace BridgeImbalanceAndContactPotentialStep

/-- For a bridge with three arms of resistance x and R₁ = x(1+v), the imbalance voltage per unit current, (R₂R₃−R₁R₄)/(R₁+R₂+R₃+R₄), equals −xv/(4+v). -/
theorem bridge_imbalance_with_one_deviating_arm (x v : ℝ) (hx : 0 < x) (hv : 0 < v) :
    (x ^ 2 - x * (1 + v) * x) / (x * (4 + v)) = (-x) * v / (4 + v) := by
  field_simp
  ring

/-- The potential of contact k, Pk + uv/2, minus that of contact k−1, Pk − u(v+w)/2 + uw/2, equals uv: the Hall resistance times the current entering at contact k. -/
theorem contact_potential_step_eq_hall_resistance_mul_current (u v w Pk : ℝ) (hu : 0 < u) (hv : 0 < v) (hw : 0 < w) (hPk : 0 < Pk) :
    Pk + u * v / 2 - (Pk - u * (v + w) / 2 + u * w / 2) = u * v := by
  ring

end BridgeImbalanceAndContactPotentialStep
